import Mathlib

/-!
# Sensitivities of the loading ratio, gap and displacement inferred from a capacitive half-bridge

A conducting mass between two electrodes, driven with sinusoidal amplitudes +Vs and −Vs, forms a capacitive half-bridge. At rest each gap is g and each capacitance C₀. A constant parasitic capacitance Cp loads the output, which draws no conduction current. Tilt and fringe fields are neglected.

At displacement x toward the +Vs electrode, the output amplitude V obeys Vs·x/V = a−b·x². Plotted against x², this line has intercept a = g(1+r) and slope −b, where b = r/g and r = Cp/(2C₀) is the loading ratio.

The theorems differentiate the inversion formulas for error propagation. Here rs = (√(1+4ab)−1)/2 is the recovered loading ratio, gs = a/(1+rs) the recovered gap, and ee the relative error of the drive amplitude. v is a new reading, minus the readout offset, divided by Vs; xs is the displacement inferred from v(a−b·xs²) = xs.
-/

open Real

namespace SensitivitiesOfTheLoadingRatioGap

/-- For positive a and b, the derivative of the recovered loading ratio with respect to the intercept a, at fixed b, is b/(1 + 2·rs). -/
theorem loading_ratio_deriv_intercept (a b rs : ℝ) (ha : 0 < a) (hb : 0 < b) (hne : 1 + 2 * rs ≠ 0)
    (ers : rs = (√(1 + 4 * a * b) - 1) / 2) :
    deriv (fun a ↦ (√(1 + 4 * a * b) - 1) / 2) a = b / (1 + 2 * rs) := by
  subst ers
  have hder : HasDerivAt (fun a ↦ (√(1 + 4 * a * b) - 1) / 2) _ a :=
    ((((((hasDerivAt_id' _).const_mul 4).mul_const b).const_add 1).sqrt (by positivity)).sub_const 1).div_const 2
  rw [hder.deriv]
  ring

/-- For positive a and b, the derivative of the recovered loading ratio with respect to b (minus the slope of the line), at fixed a, is a/(1 + 2·rs). -/
theorem loading_ratio_deriv_slope_parameter (a b rs : ℝ) (ha : 0 < a) (hb : 0 < b) (hne : 1 + 2 * rs ≠ 0)
    (ers : rs = (√(1 + 4 * a * b) - 1) / 2) :
    deriv (fun b ↦ (√(1 + 4 * a * b) - 1) / 2) b = a / (1 + 2 * rs) := by
  subst ers
  have hder : HasDerivAt (fun b ↦ (√(1 + 4 * a * b) - 1) / 2) _ b :=
    (((((hasDerivAt_id' _).const_mul (4 * a)).const_add 1).sqrt (by positivity)).sub_const 1).div_const 2
  rw [hder.deriv]
  ring

/-- For positive a and b, the derivative of the recovered gap with respect to the intercept a, at fixed b and including the change of the loading ratio, is 1/(1 + 2·rs). -/
theorem gap_deriv_intercept (a b rs : ℝ) (ha : 0 < a) (hb : 0 < b) (hne : 1 + (√(1 + 4 * a * b) - 1) / 2 ≠ 0)
    (hne1 : 1 + 2 * rs ≠ 0) (ers : rs = (√(1 + 4 * a * b) - 1) / 2) :
    deriv (fun a ↦ a / (1 + (√(1 + 4 * a * b) - 1) / 2)) a = 1 / (1 + 2 * rs) := by
  subst ers
  have hder : HasDerivAt (fun a ↦ a / (1 + (√(1 + 4 * a * b) - 1) / 2)) _ a :=
    (hasDerivAt_id' _).fun_div ((((((((hasDerivAt_id' _).const_mul 4).mul_const b).const_add 1).sqrt (by positivity)).sub_const 1).div_const 2).const_add 1) hne
  rw [hder.deriv]
  grind

/-- For positive a and b, the derivative of the recovered gap with respect to b (minus the slope of the line), at fixed a, is −gs²/(1 + 2·rs). -/
theorem gap_deriv_slope_parameter (a b rs gs : ℝ) (ha : 0 < a) (hb : 0 < b) (hne : 1 + rs ≠ 0)
    (hne1 : 1 + (√(1 + 4 * a * b) - 1) / 2 ≠ 0) (hne2 : 1 + 2 * rs ≠ 0)
    (ers : rs = (√(1 + 4 * a * b) - 1) / 2) (egs : gs = a / (1 + rs)) :
    deriv (fun b ↦ a / (1 + (√(1 + 4 * a * b) - 1) / 2)) b = (-gs ^ 2) / (1 + 2 * rs) := by
  subst egs ers
  have hder : HasDerivAt (fun b ↦ a / (1 + (√(1 + 4 * a * b) - 1) / 2)) _ b :=
    (hasDerivAt_const _ a).fun_div (((((((hasDerivAt_id' _).const_mul (4 * a)).const_add 1).sqrt (by positivity)).sub_const 1).div_const 2).const_add 1) hne1
  rw [hder.deriv]
  grind

/-- When a drive amplitude error multiplies both positive line parameters a and b by 1 + ee, the derivative of the recovered loading ratio with respect to ee at ee = 0 is 2·rs·(1 + rs)/(1 + 2·rs). -/
theorem loading_ratio_deriv_drive_amplitude_error (a b rs : ℝ) (ha : 0 < a) (hb : 0 < b) (hne : 1 + 2 * rs ≠ 0)
    (ers : rs = (√(1 + 4 * a * b) - 1) / 2) :
    deriv (fun ee ↦ (√(1 + 4 * a * b * (1 + ee) ^ 2) - 1) / 2) 0 = 2 * rs * (1 + rs) / (1 + 2 * rs) := by
  subst ers
  have hder : HasDerivAt (fun ee ↦ (√(1 + 4 * a * b * (1 + ee) ^ 2) - 1) / 2) _ 0 :=
    (((((((hasDerivAt_id' _).const_add 1).fun_pow 2).const_mul (4 * a * b)).const_add 1).sqrt (by positivity)).sub_const 1).div_const 2
  rw [hder.deriv]
  grind

/-- For positive a, b and v, the derivative of the inferred displacement xs = (√(1 + 4abv²) − 1)/(2bv) with respect to the intercept a, at fixed b and v, is v/(1 + 2·b·v·xs). -/
theorem displacement_deriv_intercept (a b v xs : ℝ) (ha : 0 < a) (hb : 0 < b) (hv : 0 < v) (hne : 1 + 2 * b * v * xs ≠ 0)
    (exs : xs = (√(1 + 4 * a * b * v ^ 2) - 1) / (2 * b * v)) :
    deriv (fun a ↦ (√(1 + 4 * a * b * v ^ 2) - 1) / (2 * b * v)) a = v / (1 + 2 * b * v * xs) := by
  subst exs
  have hder : HasDerivAt (fun a ↦ (√(1 + 4 * a * b * v ^ 2) - 1) / (2 * b * v)) _ a :=
    (((((((hasDerivAt_id' _).const_mul 4).mul_const b).mul_const (v ^ 2)).const_add 1).sqrt (by positivity)).sub_const 1).div_const (2 * b * v)
  rw [hder.deriv]
  grind

end SensitivitiesOfTheLoadingRatioGap
